import Mathlib

/-!
# Polarisability increment of two mutually induced dipoles in collision-induced light scattering

Two identical molecules, treated as isotropic points of polarisability a (a volume), lie a distance r apart and polarise each other. With u = a/r³, u > 0 and u ≠ 1/2, the pair polarisabilities parallel and perpendicular to the axis, in units of a, are taken as apar = 2/(1 − 2u) and aper = 2/(1 + u). The increment Δα is the pair polarisability tensor minus the value 2a of two separate molecules. In units of a, bet = apar − aper is its anisotropy and tau = apar + 2·aper − 6 its trace. Siso = (apar − 2)² + 2(aper − 2)² is the sum of its squared components, in units of a². Incident light is polarised along z and scattered light analysed along x or z. The orientational averages, in units of a², are taken as given: ⟨Δα_xz²⟩ = (3·Siso − tau²)/30 and ⟨Δα_zz²⟩ = (2·Siso + tau²)/15.
-/

open Real

namespace PolarisabilityIncrementOfTwoMutuallyInduced

/-- The trace of the pair's polarisability increment equals 2u times its anisotropy. -/
theorem trace_eq_two_u_mul_anisotropy (u apar aper bet tau : ℝ) (hu : 0 < u) (hne : 1 - 2 * u ≠ 0)
    (eapar : apar = 2 / (1 - 2 * u)) (eaper : aper = 2 / (1 + u)) (ebet : bet = apar - aper)
    (etau : tau = apar + 2 * aper - 6) :
    tau = 2 * u * bet := by
  subst etau ebet eaper eapar
  field_simp
  ring

/-- The sum of the squared components of the increment is one third of the sum of twice the squared anisotropy and the squared trace. -/
theorem sum_of_squares_from_anisotropy_and_trace (u apar aper Siso bet tau : ℝ) (hu : 0 < u) (hne : 1 - 2 * u ≠ 0)
    (eapar : apar = 2 / (1 - 2 * u)) (eaper : aper = 2 / (1 + u))
    (eSiso : Siso = (apar - 2) ^ 2 + 2 * (aper - 2) ^ 2) (ebet : bet = apar - aper)
    (etau : tau = apar + 2 * aper - 6) :
    Siso = (2 * bet ^ 2 + tau ^ 2) / 3 := by
  subst etau ebet eSiso eaper eapar
  ring

/-- The expression (3·Siso − tau²)/30 for the depolarised average ⟨Δα_xz²⟩ equals the squared anisotropy divided by 15. -/
theorem depolarised_average_from_anisotropy (u apar aper Siso bet tau : ℝ) (hu : 0 < u) (hne : 1 - 2 * u ≠ 0)
    (eapar : apar = 2 / (1 - 2 * u)) (eaper : aper = 2 / (1 + u))
    (eSiso : Siso = (apar - 2) ^ 2 + 2 * (aper - 2) ^ 2) (ebet : bet = apar - aper)
    (etau : tau = apar + 2 * aper - 6) :
    (3 * Siso - tau ^ 2) / 30 = bet ^ 2 / 15 := by
  subst etau ebet eSiso eaper eapar
  ring

/-- The expression (2·Siso + tau²)/15 for the polarised average ⟨Δα_zz²⟩ equals 4/45 of the squared anisotropy, multiplied by 1 + 5u². -/
theorem polarised_average_from_anisotropy_and_u (u apar aper Siso bet tau : ℝ) (hu : 0 < u) (hne : 1 - 2 * u ≠ 0)
    (eapar : apar = 2 / (1 - 2 * u)) (eaper : aper = 2 / (1 + u))
    (eSiso : Siso = (apar - 2) ^ 2 + 2 * (aper - 2) ^ 2) (ebet : bet = apar - aper)
    (etau : tau = apar + 2 * aper - 6) :
    (2 * Siso + tau ^ 2) / 15 = 4 * bet ^ 2 / 45 * (1 + 5 * u ^ 2) := by
  subst etau ebet eSiso eaper eapar
  field_simp
  ring

end PolarisabilityIncrementOfTwoMutuallyInduced
